import Mathlib

/-!
# Settling velocity and slip correction of a small sphere in a gas

A small sphere settles in a gas under gravity, reduced by buoyancy, and a drag proportional to its velocity. Velocities are downward, relative to the gas, and averaged over many releases. At time t the velocity is vel; v0 is its value at time zero and vt the terminal velocity. The relaxation time ts is the sphere's mass times its velocity, divided by the drag.

The slip correction is the ratio of the Stokes drag without slip to the actual drag. It is modelled as 1 + K·(A + (18/(8 + π) − A)·exp(−El/K)). Here K is the Knudsen number, twice the mean free path divided by the sphere's diameter, and A and El are assumed dimensionless parameters. The number 18/(8 + π) is the ratio of slip correction to K for K → ∞, with diffuse reflection of the molecules at the surface.
-/

open Real

namespace SettlingVelocityAndSlipCorrectionOf

/-- If the velocity approaches its terminal value exponentially with the relaxation time, its time derivative is the terminal velocity minus the current velocity, divided by the relaxation time. -/
theorem exponential_approach_satisfies_settling_equation (t ts vt v0 vel : ℝ) (ht : 0 < t) (hts : 0 < ts) (hvt : 0 < vt) (hv0 : 0 < v0)
    (evel : vel = vt + (v0 - vt) * exp ((-t) / ts)) :
    deriv (fun t ↦ vt + (v0 - vt) * exp ((-t) / ts)) t = (vt - vel) / ts := by
  subst evel
  have hder : HasDerivAt (fun t ↦ vt + (v0 - vt) * exp ((-t) / ts)) _ t :=
    (((hasDerivAt_id' _).fun_neg.div_const ts).exp.const_mul (v0 - vt)).const_add vt
  rw [hder.deriv]
  ring

/-- The derivative of the modelled slip correction with respect to the Knudsen number K is A + (18/(8 + π) − A)·(1 + El/K)·exp(−El/K). -/
theorem deriv_slip_correction_wrt_knudsen_number (K A El : ℝ) (hK : 0 < K) (hA : 0 < A) (hEl : 0 < El) :
    deriv (fun K ↦ 1 + K * (A + (18 / (8 + π) - A) * exp ((-El) / K))) K = A + (18 / (8 + π) - A) * (1 + El / K) * exp ((-El) / K) := by
  have hder : HasDerivAt (fun K ↦ 1 + K * (A + (18 / (8 + π) - A) * exp ((-El) / K))) _ K :=
    ((hasDerivAt_id' _).fun_mul ((((hasDerivAt_const _ (-El)).fun_div (hasDerivAt_id' _) (by positivity)).exp.const_mul (18 / (8 + π) - A)).const_add A)).const_add 1
  rw [hder.deriv]
  field_simp
  ring

end SettlingVelocityAndSlipCorrectionOf
